import Mathlib

/-!
# Expansion and contraction of a radiating lithium pinch

A cylindrical pinch of Li²⁺ ions and electrons carries a steady axial current J. Current density and temperature T are uniform, magnetic force balances pressure, the number of ions per length is fixed, and radiation escapes freely. m0 is the vacuum permeability, rh the resistivity, A1 the initial radius and tt the time. At the critical current, radiation equals Ohmic heating; q is J divided by the critical current, and the radiated power is q² times the Ohmic power.

For the temperature dependence, the ions radiate in one line of photon energy E, excited by electron impact with constant collision strength, and the resistivity comes from Coulomb friction with constant Coulomb logarithm. With y = kT/E, the natural logarithm of the critical current is then log y / 2 + 1/(2y) plus a constant.
-/

open Real

namespace ExpansionAndContractionOfARadiating

/-- The squared radius A1² + 8·rh·(1 − q²)·tt/m0 satisfies the power balance wherever it is nonzero: the expansion power per length equals Ohmic heating minus radiation per length. -/
theorem squared_radius_linear_in_time_satisfies_power_balance (m0 J rh q tt A1 : ℝ) (hm0 : 0 < m0) (hJ : 0 < J) (hrh : 0 < rh) (hq : 0 < q)
    (htt : 0 < tt) (hA1 : 0 < A1) (hne : 2 * (A1 ^ 2 + 8 * rh * (1 - q ^ 2) * tt / m0) ≠ 0)
    (hne1 : π * (A1 ^ 2 + 8 * rh * (1 - q ^ 2) * tt / m0) ≠ 0) :
    m0 * J ^ 2 / (4 * π) * deriv (fun tt ↦ A1 ^ 2 + 8 * rh * (1 - q ^ 2) * tt / m0) tt / (2 * (A1 ^ 2 + 8 * rh * (1 - q ^ 2) * tt / m0)) = rh * J ^ 2 * (1 - q ^ 2) / (π * (A1 ^ 2 + 8 * rh * (1 - q ^ 2) * tt / m0)) := by
  have hder : HasDerivAt (fun tt ↦ A1 ^ 2 + 8 * rh * (1 - q ^ 2) * tt / m0) _ tt :=
    (((hasDerivAt_id' _).const_mul (8 * rh * (1 - q ^ 2))).div_const m0).const_add (A1 ^ 2)
  rw [hder.deriv]
  field_simp
  ring

/-- The derivative of the logarithm of the critical current with respect to the logarithm of the temperature is (1 − E/kT)/2. -/
theorem log_log_slope_of_critical_current_against_temperature (y : ℝ) (hy : 0 < y) :
    y * deriv (fun y ↦ log y / 2 + 1 / (2 * y)) y = (1 - 1 / y) / 2 := by
  have hder : HasDerivAt (fun y ↦ log y / 2 + 1 / (2 * y)) _ y :=
    (((hasDerivAt_id' _).log (by positivity)).div_const 2).fun_add ((hasDerivAt_const _ 1).fun_div ((hasDerivAt_id' _).const_mul 2) (by positivity))
  rw [hder.deriv]
  field_simp
  ring

end ExpansionAndContractionOfARadiating
